import Mathlib

/-!
# Steps in the quantum derivation of van der Waals line broadening

Gas perturbers (number density nn, relative speed v, wave number k) shift an atomic line by −C₆/R⁶ at distance R. The broadening follows from transitions between stationary perturber states in a hard-walled sphere of radius Lb around the atom. The wave numbers fill a narrow band of width kap; t is the time since the atomic coherence was prepared.

In the Wronskian identity, r is the radial coordinate, and sin(kr) and sin(q(r−b)) are free radial waves with wave numbers k and q, the second displaced by the length b.

In the phase derivative, y = ℓ+1/2, with angular momentum ℓ treated as continuous, and q = kb₀, with Weisskopf radius b₀ = [3πC₆/(8v)]^(1/5). The first-order WKB result 2χ = q⁵/y⁵ is assumed, χ being the upper level's scattering phase shift minus the lower level's.
-/

open Real

namespace StepsInTheQuantumDerivationOf

/-- For the waves u₁ = sin(kr) and u₂ = sin(q(r − b)), the derivative of u₁′u₂ − u₁u₂′ with respect to r equals (q² − k²)u₁u₂. -/
theorem wronskian_derivative_of_free_radial_waves (b r q k : ℝ) (hb : 0 < b) (hr : 0 < r) (hq : 0 < q) (hk : 0 < k) :
    deriv (fun r ↦ k * cos (k * r) * sin (q * (r - b)) - q * sin (k * r) * cos (q * (r - b))) r = (q ^ 2 - k ^ 2) * sin (k * r) * sin (q * (r - b)) := by
  have hder : HasDerivAt (fun r ↦ k * cos (k * r) * sin (q * (r - b)) - q * sin (k * r) * cos (q * (r - b))) _ r :=
    ((((hasDerivAt_id' _).const_mul k).cos.const_mul k).fun_mul (((hasDerivAt_id' _).sub_const b).const_mul q).sin).fun_sub ((((hasDerivAt_id' _).const_mul k).sin.const_mul q).fun_mul (((hasDerivAt_id' _).sub_const b).const_mul q).cos)
  rw [hder.deriv]
  ring

/-- The mean occupation of a state, nn·(2π)³/(4πk²·kap), times the number Lb·kap/π of radial states in the band equals 2π·nn·Lb/k². This mean number of perturbers per angular momentum and projection does not depend on the band width. -/
theorem occupation_times_radial_state_count (k Lb nn kap : ℝ) (hk : 0 < k) (hLb : 0 < Lb) (hnn : 0 < nn) (hkap : 0 < kap) :
    nn * (2 * π) ^ 3 / (4 * π * k ^ 2 * kap) * (Lb * kap / π) = 2 * π * nn * Lb / k ^ 2 := by
  field_simp
  ring

/-- The mean number 2π·nn·Lb/k² of perturbers per angular momentum and projection, times the scaled time v·t/(2·Lb), equals nn·v·t·π/k², in which the radius of the sphere no longer appears. -/
theorem sphere_radius_cancels_in_perturber_number_times_scaled_time (v t k Lb nn : ℝ) (hv : 0 < v) (ht : 0 < t) (hk : 0 < k) (hLb : 0 < Lb) (hnn : 0 < nn) :
    2 * π * nn * Lb / k ^ 2 * (v * t / (2 * Lb)) = nn * v * t * π / k ^ 2 := by
  field_simp

/-- The doubled phase shift difference 2χ = q⁵/y⁵ decreases with y = ℓ + 1/2 at the rate 5q⁵/y⁶. -/
theorem wkb_phase_derivative_in_angular_momentum (y q : ℝ) (hy : 0 < y) (hq : 0 < q) :
    -deriv (fun y ↦ q ^ 5 / y ^ 5) y = 5 * q ^ 5 / y ^ 6 := by
  have hder : HasDerivAt (fun y ↦ q ^ 5 / y ^ 5) _ y :=
    (hasDerivAt_const _ (q ^ 5)).fun_div ((hasDerivAt_id' _).fun_pow 5) (by positivity)
  rw [hder.deriv]
  field_simp
  ring

end StepsInTheQuantumDerivationOf
